import Mathlib

/-!
# Charge balance and turn-off gain of a gate turn-off thyristor

A gate turn-off thyristor is modelled as two coupled bipolar transistors, and its gate extracts majority carriers from the base of one of them, the gated transistor. ag and ao are the common-base current gains of the gated and the other transistor. Both are constant and lie between 0 and 1, and their sum exceeds 1. J is the magnitude of the current density at the main terminal far from the gated transistor's emitter, and Jg that of the current density extracted by the gate, so the gated transistor's emitter carries J − Jg. Current densities are uniform and leakage is neglected. The other transistor supplies majority carriers to the gated base at the rate ao · J, and the gated transistor consumes them at the rate (1 − ag) · (J − Jg), both per unit area and as charge. The turn-off gain ag / (ag + ao − 1) is the ratio J / Jg at which the stored majority charge stays constant.
-/

open Real

namespace ChargeBalanceAndTurnOffGain

/-- For the majority carriers in the gated base, supply minus consumption minus gate extraction equals (ag + ao − 1) · J − ag · Jg. -/
theorem gated_base_net_charging_rate (ag ao J Jg : ℝ) (hag : 0 < ag) (hao : 0 < ao) (hJ : 0 < J) (hJg : 0 < Jg) :
    ao * J - (1 - ag) * (J - Jg) - Jg = (ag + ao - 1) * J - ag * Jg := by
  ring

/-- The turn-off gain minus one equals (1 − ao) / (ag + ao − 1). -/
theorem turn_off_gain_sub_one (ag ao : ℝ) (hag : 0 < ag) (hao : 0 < ao) (hne : ag + ao - 1 ≠ 0) :
    ag / (ag + ao - 1) - 1 = (1 - ao) / (ag + ao - 1) := by
  field_simp
  ring

/-- The derivative of the turn-off gain with respect to the gated transistor's gain ag, at fixed ao, is −(1 − ao) / (ag + ao − 1)². -/
theorem deriv_turn_off_gain_wrt_gated_transistor_gain (ag ao : ℝ) (hag : 0 < ag) (hao : 0 < ao) (hne : ag + ao - 1 ≠ 0)
    (hne1 : (ag + ao - 1) ^ 2 ≠ 0) :
    deriv (fun ag ↦ ag / (ag + ao - 1)) ag = (-(1 - ao)) / (ag + ao - 1) ^ 2 := by
  have hder : HasDerivAt (fun ag ↦ ag / (ag + ao - 1)) _ ag :=
    (hasDerivAt_id' _).fun_div (((hasDerivAt_id' _).add_const ao).sub_const 1) hne
  rw [hder.deriv]
  ring

/-- The derivative of the turn-off gain with respect to the other transistor's gain ao, at fixed ag, is −ag / (ag + ao − 1)². -/
theorem deriv_turn_off_gain_wrt_other_transistor_gain (ag ao : ℝ) (hag : 0 < ag) (hao : 0 < ao) (hne : ag + ao - 1 ≠ 0)
    (hne1 : (ag + ao - 1) ^ 2 ≠ 0) :
    deriv (fun ao ↦ ag / (ag + ao - 1)) ao = (-ag) / (ag + ao - 1) ^ 2 := by
  have hder : HasDerivAt (fun ao ↦ ag / (ag + ao - 1)) _ ao :=
    (hasDerivAt_const _ ag).fun_div (((hasDerivAt_id' _).const_add ag).sub_const 1) hne
  rw [hder.deriv]
  ring

end ChargeBalanceAndTurnOffGain
